import Mathlib

/-!
# L-uncoupling from Hund's case (b) to case (d) in a Rydberg l complex

A Rydberg electron (principal quantum number nq, orbital momentum lq, axial projection z, quantum defect mq) orbits a rigid Σ⁺ diatomic rotor. Spin is omitted; J is the total angular momentum N. Energies are in units of the rotational constant B. dg is the diagonal case (b) rotational matrix element.

For lq=2, J≥2, the minus-block Hamiltonian is dd·P+w·Q, dropping a constant; P projects on Δ⁻, Q on the case (d) state with core rotation R=J+1. Here dd>0 is the electronic energy of Δ minus that of Π, w the rotor interval from R=J−1 to R=J+1, qq = tr PQ, and Gq the gap between the levels. Ws and qN are this block's values of w and qq. By Hellmann–Feynman, the lower level's weights in its case (b) and case (d) limits are 1−∂E/∂dd and 1−∂E/∂w, where E=(dd+w−Gq)/2 is its energy.
-/

open Real

namespace LUncouplingFromHundSCase

/-- For positive J, lq and z, the diagonal rotational element plus the two rescaled off-diagonal coefficients (J−z)(lq−z) and (J+z)(lq+z) equals R(R+1) with R = J+lq, independently of z. -/
theorem rotational_row_sum_eq_highest_rotor_energy (J lq z dg : ℝ) (hJ : 0 < J) (hlq : 0 < lq) (hz : 0 < z)
    (edg : dg = J * (J + 1) + lq * (lq + 1) - 2 * z ^ 2) :
    dg + (J - z) * (lq - z) + (J + z) * (lq + z) = (J + lq) * (J + lq + 1) := by
  subst edg
  ring

/-- The case (b) weight 1−∂E/∂dd, with the derivative taken at fixed w and qq, equals 1/2 + (dd−w+2·w·qq)/(2·Gq). -/
theorem case_b_weight_from_splitting_derivative (qq dd w Gq : ℝ) (hqq : 0 < qq) (hdd : 0 < dd) (hw : 0 < w) (hne : 2 * Gq ≠ 0)
    (eGq : Gq = √((dd - w) ^ 2 + 4 * dd * w * qq)) :
    1 - deriv (fun dd ↦ (dd + w - √((dd - w) ^ 2 + 4 * dd * w * qq)) / 2) dd = 1 / 2 + (dd - w + 2 * w * qq) / (2 * Gq) := by
  subst eGq
  have hder : HasDerivAt (fun dd ↦ (dd + w - √((dd - w) ^ 2 + 4 * dd * w * qq)) / 2) _ dd :=
    (((hasDerivAt_id' _).add_const w).fun_sub (((((hasDerivAt_id' _).sub_const w).fun_pow 2).fun_add ((((hasDerivAt_id' _).const_mul 4).mul_const w).mul_const qq)).sqrt (by positivity))).div_const 2
  rw [hder.deriv]
  ring

/-- The case (d) weight 1−∂E/∂w, with the derivative taken at fixed dd and qq, equals 1/2 + (w−dd+2·dd·qq)/(2·Gq). -/
theorem case_d_weight_from_rotor_interval_derivative (qq dd w Gq : ℝ) (hqq : 0 < qq) (hdd : 0 < dd) (hw : 0 < w) (hne : 2 * Gq ≠ 0)
    (eGq : Gq = √((dd - w) ^ 2 + 4 * dd * w * qq)) :
    1 - deriv (fun w ↦ (dd + w - √((dd - w) ^ 2 + 4 * dd * w * qq)) / 2) w = 1 / 2 + (w - dd + 2 * dd * qq) / (2 * Gq) := by
  subst eGq
  have hder : HasDerivAt (fun w ↦ (dd + w - √((dd - w) ^ 2 + 4 * dd * w * qq)) / 2) _ w :=
    (((hasDerivAt_id' _).const_add dd).fun_sub (((((hasDerivAt_id' _).const_sub dd).fun_pow 2).fun_add (((hasDerivAt_id' _).const_mul (4 * dd)).mul_const qq)).sqrt (by positivity))).div_const 2
  rw [hder.deriv]
  ring

/-- The case (b) weight minus the case (d) weight, written as ∂E/∂w − ∂E/∂dd, equals (1−qq)(dd−w)/Gq. -/
theorem case_b_minus_case_d_weight (qq dd w Gq : ℝ) (hqq : 0 < qq) (hdd : 0 < dd) (hw : 0 < w) (hne : Gq ≠ 0)
    (eGq : Gq = √((dd - w) ^ 2 + 4 * dd * w * qq)) :
    deriv (fun w ↦ (dd + w - √((dd - w) ^ 2 + 4 * dd * w * qq)) / 2) w - deriv (fun dd ↦ (dd + w - √((dd - w) ^ 2 + 4 * dd * w * qq)) / 2) dd = (1 - qq) * (dd - w) / Gq := by
  subst eGq
  have hder1 : HasDerivAt (fun w ↦ (dd + w - √((dd - w) ^ 2 + 4 * dd * w * qq)) / 2) _ w :=
    (((hasDerivAt_id' _).const_add dd).fun_sub (((((hasDerivAt_id' _).const_sub dd).fun_pow 2).fun_add (((hasDerivAt_id' _).const_mul (4 * dd)).mul_const qq)).sqrt (by positivity))).div_const 2
  have hder2 : HasDerivAt (fun dd ↦ (dd + w - √((dd - w) ^ 2 + 4 * dd * w * qq)) / 2) _ dd :=
    (((hasDerivAt_id' _).add_const w).fun_sub (((((hasDerivAt_id' _).sub_const w).fun_pow 2).fun_add ((((hasDerivAt_id' _).const_mul 4).mul_const w).mul_const qq)).sqrt (by positivity))).div_const 2
  rw [hder1.deriv, hder2.deriv]
  ring

/-- With the minus-block values Ws = 2(2J+1) and qN = (J−1)/(2J+1) of a d complex, the squared gap (dd−Ws)² + 4·dd·Ws·qN equals dd² − 12·dd + Ws². -/
theorem squared_gap_in_d_complex_minus_block (J dd Ws qN : ℝ) (hJ : 0 < J) (hdd : 0 < dd) (eWs : Ws = 2 * (2 * J + 1))
    (eqN : qN = (J - 1) / (2 * J + 1)) :
    (dd - Ws) ^ 2 + 4 * dd * Ws * qN = dd ^ 2 - 12 * dd + Ws ^ 2 := by
  subst eqN eWs
  field_simp
  ring

/-- With the minus-block values Ws and qN, the numerator dd − Ws + 2·Ws·qN in the case (b) weight equals dd − 6. -/
theorem case_b_weight_numerator_in_minus_block (J dd Ws qN : ℝ) (hJ : 0 < J) (hdd : 0 < dd) (eWs : Ws = 2 * (2 * J + 1))
    (eqN : qN = (J - 1) / (2 * J + 1)) :
    dd - Ws + 2 * Ws * qN = dd - 6 := by
  subst eqN eWs
  field_simp
  ring

/-- With the minus-block values Ws and qN, the numerator Ws − dd + 2·dd·qN in the case (d) weight equals Ws − 6·dd/Ws. -/
theorem case_d_weight_numerator_in_minus_block (J dd Ws qN : ℝ) (hJ : 0 < J) (hdd : 0 < dd) (eWs : Ws = 2 * (2 * J + 1))
    (eqN : qN = (J - 1) / (2 * J + 1)) :
    Ws - dd + 2 * dd * qN = Ws - 6 * dd / Ws := by
  subst eqN eWs
  field_simp
  ring

/-- The electronic energy −1/(nq−mq)², here in units of the Rydberg energy, has derivative −2/nq³ with respect to the quantum defect mq at mq = 0. -/
theorem rydberg_term_derivative_at_zero_defect (nq : ℝ) (hnq : 0 < nq) (hne : (nq - 0) ^ 2 ≠ 0) :
    deriv (fun mq ↦ (-1) / (nq - mq) ^ 2) 0 = (-2) / nq ^ 3 := by
  have hder : HasDerivAt (fun mq ↦ (-1) / (nq - mq) ^ 2) _ 0 :=
    (hasDerivAt_const _ (-1)).fun_div (((hasDerivAt_id' _).const_sub nq).fun_pow 2) (by positivity)
  rw [hder.deriv]
  grind

end LUncouplingFromHundSCase
